import Mathlib

/-!
# Carrier currents and the density slope in the i-region of a forward-biased p-i-n diode

The intrinsic region (width W) of a forward-biased p-i-n diode is neutral and under high-level injection, so electrons and holes share one density nn. Carriers drift and diffuse along x, from p⁺ toward n⁺, with constant mobilities m1 (electrons) and m2 (holes), obey the Einstein relation, and recombine only in this region, with lifetime τ.

With q the elementary charge, vt = k_BT/q is the thermal voltage, dn = ∂nn/∂x, Ef is the electric field, and jj is the total current density divided by q. The electron and hole current densities divided by q are m1(nn·Ef + vt·dn) and m2(nn·Ef − vt·dn). Both bb and b denote (m1 − m2)/(m1 + m2). The ambipolar diffusion coefficient is D = 2·m1·m2·vt/(m1 + m2). The reduced half-width is w = W/(2√(Dτ)), and y = 2x/W is the reduced position, measured from the region's centre.
-/

open Real

namespace CarrierCurrentsAndTheDensitySlope

/-- For positive current and positive density gradient, the field Ef = jj/((m1 + m2)·nn) − bb·vt·dn/nn makes the electron and hole current densities, each divided by q, add up to jj. -/
theorem field_reproduces_total_current (m1 m2 vt nn dn jj bb Ef : ℝ) (hm1 : 0 < m1) (hm2 : 0 < m2) (hvt : 0 < vt) (hnn : 0 < nn)
    (hdn : 0 < dn) (hjj : 0 < jj) (ebb : bb = (m1 - m2) / (m1 + m2))
    (eEf : Ef = jj / ((m1 + m2) * nn) - bb * vt * dn / nn) :
    m1 * (nn * Ef + vt * dn) + m2 * (nn * Ef - vt * dn) = jj := by
  subst eEf ebb
  field_simp
  ring

/-- For positive current and positive density gradient, the field Ef = jj/((m1 + m2)·nn) − bb·vt·dn/nn makes the hole current density divided by q equal to (1 − bb)·jj/2 − D·dn, where D is the ambipolar diffusion coefficient. -/
theorem hole_current_in_ambipolar_form (m1 m2 vt nn dn jj bb Ef : ℝ) (hm1 : 0 < m1) (hm2 : 0 < m2) (hvt : 0 < vt) (hnn : 0 < nn)
    (hdn : 0 < dn) (hjj : 0 < jj) (ebb : bb = (m1 - m2) / (m1 + m2))
    (eEf : Ef = jj / ((m1 + m2) * nn) - bb * vt * dn / nn) :
    m2 * (nn * Ef - vt * dn) = (1 - bb) * jj / 2 - 2 * m1 * m2 * vt / (m1 + m2) * dn := by
  subst eEf ebb
  field_simp
  ring

/-- For positive w and b, the steady density profile relative to its mean, w·(cosh(w·y)/sinh w − b·sinh(w·y)/cosh w), has the derivative (1 − b)·w² with respect to y at the n⁺ edge y = 1. -/
theorem density_profile_slope_at_n_edge (w b : ℝ) (hw : 0 < w) (hb : 0 < b) :
    deriv (fun y ↦ w * (cosh (w * y) / sinh w - b * sinh (w * y) / cosh w)) 1 = (1 - b) * w ^ 2 := by
  have hder : HasDerivAt (fun y ↦ w * (cosh (w * y) / sinh w - b * sinh (w * y) / cosh w)) _ 1 :=
    ((((hasDerivAt_id' _).const_mul w).cosh.div_const (sinh w)).fun_sub ((((hasDerivAt_id' _).const_mul w).sinh.const_mul b).div_const (cosh w))).const_mul w
  rw [hder.deriv]
  field_simp

end CarrierCurrentsAndTheDensitySlope
